import Mathlib

/-!
# Thermal frequency shift of a MOS qubit coupled to a two-level system

A two-level system (TLS) with energy splitting E raises a qubit's frequency by D when excited. It exchanges single phonons with a bath at temperature T, with excitation rate Γ₀N and relaxation rate Γ₀(N + 1). Here N = 1/(eˣ − 1) and x = E/(k_B T); E, D and the spontaneous rate Γ₀ are temperature independent. The equilibrium excited population is 1/(eˣ + 1), so the mean qubit frequency f has slope df/dT = (D k_B/E)·x²/(4 cosh²(x/2)).

A heating pulse abruptly raises the bath temperature from T₁, where the TLS was in equilibrium, to T₂. The symbol t is the time since the pulse began, a and b are the equilibrium excited populations at T₁ and T₂, and g = Γ₀(2N + 1), evaluated at T₂, is the sum of the two rates.
-/

open Real

namespace ThermalFrequencyShiftOfAMos

/-- For x > 0, the logarithmic derivative with respect to x of the dimensionless slope x²/(4 cosh²(x/2)) of the equilibrium frequency shift is 2/x − tanh(x/2). -/
theorem log_derivative_of_thermal_shift_slope (x : ℝ) (hx : 0 < x) :
    deriv (fun x ↦ log (x ^ 2 / (4 * (cosh (x / 2)) ^ 2))) x = 2 / x - tanh (x / 2) := by
  have hder : HasDerivAt (fun x ↦ log (x ^ 2 / (4 * (cosh (x / 2)) ^ 2))) _ x :=
    (((hasDerivAt_id' _).fun_pow 2).fun_div ((((hasDerivAt_id' _).div_const 2).cosh.fun_pow 2).const_mul 4) (by positivity)).log (by positivity)
  rw [hder.deriv]
  simp only [Real.sinh_eq, Real.cosh_eq, Real.tanh_eq_sinh_div_cosh]
  field_simp
  ring

/-- With the phonon occupation N = 1/(eˣ − 1), the ratio N/(2N + 1) of the excitation rate to the sum of the two rates equals the equilibrium excited population 1/(eˣ + 1). -/
theorem excitation_rate_fraction_eq_equilibrium_population (x : ℝ) (hx : 0 < x) (hne : 2 / (exp x - 1) + 1 ≠ 0) (hne1 : exp x - 1 ≠ 0) :
    1 / (exp x - 1) / (2 / (exp x - 1) + 1) = 1 / (exp x + 1) := by
  grind

/-- The excited population during the pulse, p(t) = b − (b − a)·exp(−g t), satisfies the rate equation dp/dt = −g (p − b). -/
theorem pulse_population_satisfies_rate_equation (t a b g : ℝ) (ht : 0 < t) (ha : 0 < a) (hb : 0 < b) (hg : 0 < g) :
    deriv (fun t ↦ b - (b - a) * exp ((-g) * t)) t = (-g) * (b - (b - a) * exp ((-g) * t) - b) := by
  have hder : HasDerivAt (fun t ↦ b - (b - a) * exp ((-g) * t)) _ t :=
    (((hasDerivAt_id' _).const_mul (-g)).exp.const_mul (b - a)).const_sub b
  rw [hder.deriv]
  ring

end ThermalFrequencyShiftOfAMos
